import Mathlib

/-!
# Tension and adsorption of a hard-sphere fluid at two dividing planes

A fluid of hard spheres with diameter σ, number density ρ, pressure p and temperature T borders a rigid, flat, hard wall. Its volume is taken to end either at the physical surface of the solid or at the contact plane, which lies σ/2 farther into the fluid and holds the centres of spheres touching the wall. The packing fraction is y = πρσ³/6, and P = pπσ³/(6kT) is the reduced pressure. The reduced wall tensions γσ²/(kT) are gw at the physical surface and gc at the contact plane. Gw and Gc are the excess numbers of particles per wall area at these two planes, each multiplied by σ². The premises are the expressions of scaled-particle theory for these quantities as functions of y.
-/

open Real

namespace TensionAndAdsorptionOfAHard

/-- The scaled-particle wall tension at the contact plane equals the tension at the physical surface minus pσ/2. In reduced form, the subtracted term is 3P/π. -/
theorem contact_plane_tension_eq_surface_tension_sub_pressure_term (y P gc gw : ℝ) (hy : 0 < y) (hne : (1 - y) ^ 3 ≠ 0) (hne1 : 2 * π * (1 - y) ^ 3 ≠ 0)
    (hne2 : 2 * π * (1 - y) ^ 2 ≠ 0) (eP : P = y * (1 + y + y ^ 2) / (1 - y) ^ 3)
    (egc : gc = (-9) * y ^ 2 * (1 + y) / (2 * π * (1 - y) ^ 3))
    (egw : gw = 3 * y * (2 + y) / (2 * π * (1 - y) ^ 2)) :
    gw - 3 * P / π = gc := by
  subst egw egc eP
  field_simp
  ring

/-- The scaled-particle excess adsorption at the contact plane is larger than that at the physical surface by ρσ/2. In reduced form, this difference is 3y/π. -/
theorem contact_plane_adsorption_sub_surface_adsorption (y Gc Gw : ℝ) (hy : 0 < y) (eGc : Gc = 9 * y ^ 2 / (π * (1 + 2 * y)))
    (eGw : Gw = (-3) * y * (1 - y) / (π * (1 + 2 * y))) :
    Gc - Gw = 3 * y / π := by
  subst eGw eGc
  field_simp
  ring

end TensionAndAdsorptionOfAHard
